import Mathlib

/-!
# First-order amplitude and multiplier of a periodically driven two-level quantum well

One electron in an undamped quantum well with two subbands is driven off resonance (ħ = 1). Its state is |1⟩ + c|2⟩, and λ is the Lagrange multiplier of the amplitude equation in the time-averaged quasienergy. To first order in the field, (ω₀ − i∂ₜ)c₁ = Ω cos ωt and (ω₀ + i∂ₜ)λ₁ = Ω cos ωt, where Ω is transition dipole times field amplitude.

Here p is the gap ω₀ and w the drive frequency ω, both positive, with p ≠ w. The variable z stands for exp(iωt), so −i∂ₜ becomes w·z·d/dz; the theorems take z real and positive. The positive e1 and e2 are the coefficients of 1/z and z in drive = e1/z + e2·z, both Ω/2 for Ω cos ωt. Further, fa = 1/(p − w), fb = 1/(p + w), c1 is c₁ and l1 is λ₁.
-/

open Real

namespace FirstOrderAmplitudeAndMultiplierOf

/-- Off resonance, the first-order amplitude c1 = e1·fa/z + e2·fb·z satisfies p·c1 + w·z·dc1/dz = drive for real z > 0. This is the equation (ω₀ − i∂ₜ)c₁ = drive written in the variable z. -/
theorem first_order_amplitude_solves_driven_equation (p w z e1 e2 fa fb c1 drive : ℝ) (hp : 0 < p) (hw : 0 < w) (hz : 0 < z) (he1 : 0 < e1)
    (he2 : 0 < e2) (hne : p - w ≠ 0) (efa : fa = 1 / (p - w)) (efb : fb = 1 / (p + w))
    (ec1 : c1 = e1 * fa / z + e2 * fb * z) (edrive : drive = e1 / z + e2 * z) :
    p * c1 + w * z * deriv (fun z ↦ e1 * (1 / (p - w)) / z + e2 * (1 / (p + w)) * z) z = drive := by
  subst edrive ec1 efb efa
  have hder : HasDerivAt (fun z ↦ e1 * (1 / (p - w)) / z + e2 * (1 / (p + w)) * z) _ z :=
    ((hasDerivAt_const _ (e1 * (1 / (p - w)))).fun_div (hasDerivAt_id' _) (by positivity)).fun_add ((hasDerivAt_id' _).const_mul (e2 * (1 / (p + w))))
  rw [hder.deriv]
  field_simp
  ring

/-- Off resonance, the first-order multiplier l1 = e1·fb/z + e2·fa·z satisfies p·l1 − w·z·dl1/dz = drive for real z > 0. This is the adjoint equation (ω₀ + i∂ₜ)λ₁ = drive written in the variable z. -/
theorem first_order_multiplier_solves_adjoint_equation (p w z e1 e2 drive fa fb l1 : ℝ) (hp : 0 < p) (hw : 0 < w) (hz : 0 < z) (he1 : 0 < e1)
    (he2 : 0 < e2) (hne : p - w ≠ 0) (edrive : drive = e1 / z + e2 * z)
    (efa : fa = 1 / (p - w)) (efb : fb = 1 / (p + w)) (el1 : l1 = e1 * fb / z + e2 * fa * z) :
    p * l1 - w * z * deriv (fun z ↦ e1 * (1 / (p + w)) / z + e2 * (1 / (p - w)) * z) z = drive := by
  subst el1 efb efa edrive
  have hder : HasDerivAt (fun z ↦ e1 * (1 / (p + w)) / z + e2 * (1 / (p - w)) * z) _ z :=
    ((hasDerivAt_const _ (e1 * (1 / (p + w)))).fun_div (hasDerivAt_id' _) (by positivity)).fun_add ((hasDerivAt_id' _).const_mul (e2 * (1 / (p - w))))
  rw [hder.deriv]
  field_simp
  ring

end FirstOrderAmplitudeAndMultiplierOf
